import Mathlib

/-!
# Excess self-interstitials from arsenic clustering in a silicon film

In a silicon film on buried oxide, arsenic clusters form at the same rate at every depth, and each ejects one silicon self-interstitial. Interstitials diffuse without trapping or recombination in the film, and clusters do not dissolve. The oxide reflects interstitials. The free surface holds them at their equilibrium concentration or, where k appears, removes them at a rate per area of k times their excess over equilibrium.

L is the film thickness, x the depth from the free surface (x = 0) to the oxide (x = L), and D the interstitial diffusion coefficient. G is the number of clusters formed per volume and time, constant in the steady state. Where T appears, the clustering rate fades as G·exp(−t/T) with time t, so G is its initial value and T its decay time.
-/

open Real

namespace ExcessSelfInterstitialsFromArsenicClustering

/-- The steady excess profile G(Lx − x²/2)/D has zero slope at the buried oxide. -/
theorem steady_excess_slope_zero_at_oxide (L D G : ℝ) (hL : 0 < L) (hD : 0 < D) (hG : 0 < G) :
    deriv (fun x ↦ G * (L * x - x ^ 2 / 2) / D) L = 0 := by
  have hder : HasDerivAt (fun x ↦ G * (L * x - x ^ 2 / 2) / D) _ L :=
    ((((hasDerivAt_id' _).const_mul L).fun_sub (((hasDerivAt_id' _).fun_pow 2).div_const 2)).const_mul G).div_const D
  rw [hder.deriv]
  ring

/-- At the buried oxide, the steady excess profile G(Lx − x²/2)/D takes the value GL²/(2D). -/
theorem steady_excess_at_oxide (L D G : ℝ) (hL : 0 < L) (hD : 0 < D) (hG : 0 < G) :
    G * (L * L - L ^ 2 / 2) / D = G * L ^ 2 / (2 * D) := by
  ring

/-- For the excess profile GL/k + G(Lx − x²/2)/D, the diffusive flux towards the free surface, taken at x = 0, equals the removal rate k times the excess there. -/
theorem surface_flux_eq_removal_rate (L D G k : ℝ) (hL : 0 < L) (hD : 0 < D) (hG : 0 < G) (hk : 0 < k) :
    D * deriv (fun x ↦ G * L / k + G * (L * x - x ^ 2 / 2) / D) 0 = k * (G * L / k + G * (L * 0 - 0 ^ 2 / 2) / D) := by
  have hder : HasDerivAt (fun x ↦ G * L / k + G * (L * x - x ^ 2 / 2) / D) _ 0 :=
    (((((hasDerivAt_id' _).const_mul L).fun_sub (((hasDerivAt_id' _).fun_pow 2).div_const 2)).const_mul G).div_const D).const_add (G * L / k)
  rw [hder.deriv]
  field_simp
  ring

/-- For a fading clustering rate, the excess amplitude GT[cos((L − x)/√(DT))/cos(L/√(DT)) − 1] is zero at the free surface, provided cos(L/√(DT)) is not zero. -/
theorem fading_excess_amplitude_zero_at_surface (L D G T : ℝ) (hL : 0 < L) (hD : 0 < D) (hG : 0 < G) (hT : 0 < T)
    (hne : cos (L / √(D * T)) ≠ 0) :
    G * T * (cos ((L - 0) / √(D * T)) / cos (L / √(D * T)) - 1) = 0 := by
  grind

end ExcessSelfInterstitialsFromArsenicClustering
